import Mathlib

/-!
# Channel charge and saturation voltage of a MOSFET

A long n-channel MOSFET with its body tied to its source carries a steady drift-diffusion current at fixed gate voltage, with constant mobility μ and the Einstein relation. The inversion charge per area has magnitude Q = m·Cx·(psiP − ψ) = Qz·exp((ψ − V)/p). Here ψ is the surface potential, V the channel voltage measured from the source, m the slope factor, Cx the oxide capacitance per area, p = kT/e the thermal voltage, psiP the surface potential at which the linear law gives Q = 0, and Qz the constant exponential prefactor. The dimensionless charge is q = Q/(2·m·Cx·p), taken at the drain end in the conductance theorem; qs is its value at the source. Saturation begins where the drain charge is xi·qs. Normalised current is in units of 2·m·μ·Cx·p²·W/L, with W and L the channel width and length.
-/

open Real

namespace ChannelChargeAndSaturationVoltageOf

/-- The derivative of the channel voltage with respect to the dimensionless inversion charge q is −p(2 + 1/q). -/
theorem deriv_channel_voltage_wrt_charge (q m Cx p Qz psiP : ℝ) (hq : 0 < q) (hm : 0 < m) (hCx : 0 < Cx) (hp : 0 < p)
    (hQz : 0 < Qz) (hpsiP : 0 < psiP) :
    deriv (fun q ↦ psiP - 2 * p * q - p * log (2 * m * Cx * p * q / Qz)) q = (-p) * (2 + 1 / q) := by
  have hder : HasDerivAt (fun q ↦ psiP - 2 * p * q - p * log (2 * m * Cx * p * q / Qz)) _ q :=
    (((hasDerivAt_id' _).const_mul (2 * p)).const_sub psiP).fun_sub (((((hasDerivAt_id' _).const_mul (2 * m * Cx * p)).div_const Qz).log (by positivity)).const_mul p)
  rw [hder.deriv]
  field_simp
  ring

/-- The derivative of the normalised drain current with respect to the drain charge q, divided by that of the drain-to-source voltage in units of p, equals q, provided the latter derivative is nonzero. -/
theorem normalised_output_conductance_eq_drain_charge (q qs : ℝ) (hq : 0 < q) (hqs : 0 < qs)
    (hne : deriv (fun q ↦ 2 * (qs - q) + log (qs / q)) q ≠ 0) :
    deriv (fun q ↦ qs ^ 2 + qs - q ^ 2 - q) q / deriv (fun q ↦ 2 * (qs - q) + log (qs / q)) q = q := by
  have hder1 : HasDerivAt (fun q ↦ qs ^ 2 + qs - q ^ 2 - q) _ q :=
    (((hasDerivAt_id' _).fun_pow 2).const_sub (qs ^ 2 + qs)).fun_sub (hasDerivAt_id' _)
  have hder2 : HasDerivAt (fun q ↦ 2 * (qs - q) + log (qs / q)) _ q :=
    (((hasDerivAt_id' _).const_sub qs).const_mul 2).fun_add (((hasDerivAt_const _ qs).fun_div (hasDerivAt_id' _) (by positivity)).log (by positivity))
  rw [hder1.deriv, hder2.deriv]
  grind

/-- With drain charge xi·qs, the relative shortfall of the current from its plateau, (q² + q)/(qs² + qs) at q = xi·qs, equals xi(1 + xi·qs)/(1 + qs). -/
theorem current_shortfall_at_saturation_edge (qs xi : ℝ) (hqs : 0 < qs) (hxi : 0 < xi) :
    ((xi * qs) ^ 2 + xi * qs) / (qs ^ 2 + qs) = xi * (1 + xi * qs) / (1 + qs) := by
  field_simp
  ring

/-- At fixed xi, the derivative of the relative current shortfall at the edge of saturation with respect to the source charge qs is −xi(1 − xi)/(1 + qs)². -/
theorem deriv_current_shortfall_wrt_source_charge (qs xi : ℝ) (hqs : 0 < qs) (hxi : 0 < xi) :
    deriv (fun qs ↦ xi * (1 + xi * qs) / (1 + qs)) qs = (-xi) * (1 - xi) / (1 + qs) ^ 2 := by
  have hder : HasDerivAt (fun qs ↦ xi * (1 + xi * qs) / (1 + qs)) _ qs :=
    ((((hasDerivAt_id' _).const_mul xi).const_add 1).const_mul xi).fun_div ((hasDerivAt_id' _).const_add 1) (by positivity)
  rw [hder.deriv]
  ring

/-- At fixed source charge qs, the derivative of the saturation voltage, in units of p, with respect to the charge ratio xi is −(1/xi + 2qs). -/
theorem deriv_saturation_voltage_wrt_charge_ratio (qs xi : ℝ) (hqs : 0 < qs) (hxi : 0 < xi) :
    deriv (fun xi ↦ 2 * (1 - xi) * qs + log (1 / xi)) xi = -(1 / xi + 2 * qs) := by
  have hder : HasDerivAt (fun xi ↦ 2 * (1 - xi) * qs + log (1 / xi)) _ xi :=
    ((((hasDerivAt_id' _).const_sub 1).const_mul 2).mul_const qs).fun_add (((hasDerivAt_const _ 1).fun_div (hasDerivAt_id' _) (by positivity)).log (by positivity))
  rw [hder.deriv]
  field_simp
  ring

end ChannelChargeAndSaturationVoltageOf
